import Mathlib

/-!
# Discharge and recharge of a floating SRAM supply rail

An idle SRAM array hangs on a local supply rail, which a switch connects to a supply of constant voltage v. To put the array to sleep, the switch is opened, and the rail discharges from v through the leakage of the cells. To wake the array, the switch is closed, and the supply recharges the rail to v, with heat released in the switch. The open switch carries no current, the leakage current is proportional to the rail voltage, and leakage during the short recharge is neglected. Here c is the constant capacitance of the rail to ground, g the leakage conductance of the whole array, s the time since the switch was opened, and w the rail voltage at the end of the sleep, just before the recharge.
-/

open Real

namespace DischargeAndRechargeOfAFloating

/-- The rail voltage v·exp(−g·s/c) satisfies the discharge equation of the floating rail: c times its time derivative equals minus g times the voltage itself. -/
theorem exponential_decay_satisfies_rail_equation (c g v s : ℝ) (hc : 0 < c) (hg : 0 < g) (hv : 0 < v) (hs : 0 < s) :
    c * deriv (fun s ↦ v * exp ((-g) * s / c)) s = (-g) * v * exp ((-g) * s / c) := by
  have hder : HasDerivAt (fun s ↦ v * exp ((-g) * s / c)) _ s :=
    (((hasDerivAt_id' _).const_mul (-g)).div_const c).exp.const_mul v
  rw [hder.deriv]
  field_simp

/-- The heat c·(v² − w²)/2 from leakage during sleep and the heat c·(v − w)²/2 in the switch during recharge add up to c·v·(v − w), the energy drawn from the supply for the recharge. -/
theorem leakage_heat_add_switch_heat_eq_recharge_energy (c v w : ℝ) (hc : 0 < c) (hv : 0 < v) (hw : 0 < w) :
    c * (v ^ 2 - w ^ 2) / 2 + c * (v - w) ^ 2 / 2 = c * v * (v - w) := by
  ring

end DischargeAndRechargeOfAFloating
